import Mathlib

/-!
# The rotational g factor of a molecule and electronic slip in a harmonic well

A molecule with a rigid nuclear frame and nondegenerate singlet ground state |0⟩ rotates about a principal axis, along which the magnetic field is Bb. For this axis, Iz is the nuclear moment of inertia, Qq = ΣZₙρₙ² (nuclear charge numbers Zₙ, distances ρₙ from the axis), Rr the frame's canonical angular momentum, Jj the total angular momentum divided by ħ, treated as a number, and Ss = Σ|⟨0|L|k⟩|²/(Eₖ−E₀) over excited electronic states, with L the electronic orbital angular momentum. The constants are ee (elementary charge), hb (ħ), mel and mpr (electron and proton masses).

For an electron in a harmonic well turning with the frame about the well's axis 1, om2 and om3 are the angular frequencies along axes 2 and 3, and v2 = hb/(2·mel·om2) and v3 = hb/(2·mel·om3) the ground-state position variances. All parameters are positive.
-/

open Real

namespace TheRotationalGFactorOfA

/-- For rotation about one axis with Lagrangian 𝓛 = Iz·Ω²/2 + ee·Ω·Qq·Bb/2, the Hamiltonian Rr·Ω − 𝓛, evaluated at the angular velocity Ω = (Rr − ee·Qq·Bb/2)/Iz, equals (Rr − ee·Qq·Bb/2)²/(2·Iz). -/
theorem legendre_transform_of_nuclear_frame_in_field (Rr Iz Qq Bb ee : ℝ) (hRr : 0 < Rr) (hIz : 0 < Iz) (hQq : 0 < Qq) (hBb : 0 < Bb)
    (hee : 0 < ee) :
    Rr * ((Rr - ee * Qq * Bb / 2) / Iz) - Iz * ((Rr - ee * Qq * Bb / 2) / Iz) ^ 2 / 2 - ee * ((Rr - ee * Qq * Bb / 2) / Iz) * Qq * Bb / 2 = (Rr - ee * Qq * Bb / 2) ^ 2 / (2 * Iz) := by
  field_simp
  ring

/-- For one axis, the frame's rotational energy plus the second-order electronic energy −Ss·(ee·Bb/(2·mel) − hb·Jj/Iz)² has derivative −μ_N·Jj·g with respect to Bb at zero field. Here μ_N = ee·hb/(2·mpr) is the nuclear magneton and g = mpr·Qq/Iz − 2·mpr·Ss/(mel·Iz). -/
theorem zero_field_energy_slope_gives_rotational_g_factor (Iz Qq ee Jj Ss mel mpr hb : ℝ) (hIz : 0 < Iz) (hQq : 0 < Qq) (hee : 0 < ee)
    (hJj : 0 < Jj) (hSs : 0 < Ss) (hmel : 0 < mel) (hmpr : 0 < mpr) (hhb : 0 < hb) :
    deriv (fun Bb ↦ (hb * Jj - ee * Qq * Bb / 2) ^ 2 / (2 * Iz) - Ss * (ee * Bb / (2 * mel) - hb * Jj / Iz) ^ 2) 0 = (-(ee * hb / (2 * mpr))) * Jj * (mpr * Qq / Iz - 2 * mpr * Ss / (mel * Iz)) := by
  have hder : HasDerivAt (fun Bb ↦ (hb * Jj - ee * Qq * Bb / 2) ^ 2 / (2 * Iz) - Ss * (ee * Bb / (2 * mel) - hb * Jj / Iz) ^ 2) _ 0 :=
    ((((((hasDerivAt_id' _).const_mul (ee * Qq)).div_const 2).const_sub (hb * Jj)).fun_pow 2).div_const (2 * Iz)).fun_sub ((((((hasDerivAt_id' _).const_mul ee).div_const (2 * mel)).sub_const (hb * Jj / Iz)).fun_pow 2).const_mul Ss)
  rw [hder.deriv]
  grind

/-- The anisotropy term λ₁ = (v2 − v3)²/(v2 + v3) of the electron's moment of inertia per unit mass equals hb·(om2 − om3)²/(2·mel·om2·om3·(om2 + om3)) when the variances are written in terms of the well frequencies. -/
theorem well_anisotropy_term_in_terms_of_frequencies (mel hb om2 om3 : ℝ) (hmel : 0 < mel) (hhb : 0 < hb) (hom2 : 0 < om2) (hom3 : 0 < om3) :
    (hb / (2 * mel * om2) - hb / (2 * mel * om3)) ^ 2 / (hb / (2 * mel * om2) + hb / (2 * mel * om3)) = hb * (om2 - om3) ^ 2 / (2 * mel * om2 * om3 * (om2 + om3)) := by
  field_simp
  ring

/-- The slip, the rigid-rotation value v2 + v3 about the centre of the well minus the anisotropy term (v2 − v3)²/(v2 + v3), equals 4·v2·v3/(v2 + v3). -/
theorem slip_in_harmonic_well_in_terms_of_variances (v2 v3 : ℝ) (hv2 : 0 < v2) (hv3 : 0 < v3) :
    v2 + v3 - (v2 - v3) ^ 2 / (v2 + v3) = 4 * v2 * v3 / (v2 + v3) := by
  field_simp
  ring

/-- The ratio (v2 − v3)²/(v2 + v3)² of the anisotropy term to the rigid-rotation value about the centre of the well equals ((om2 − om3)/(om2 + om3))² when the variances are written in terms of the well frequencies. -/
theorem fraction_of_rigid_moment_in_terms_of_frequencies (mel hb om2 om3 : ℝ) (hmel : 0 < mel) (hhb : 0 < hb) (hom2 : 0 < om2) (hom3 : 0 < om3) :
    (hb / (2 * mel * om2) - hb / (2 * mel * om3)) ^ 2 / (hb / (2 * mel * om2) + hb / (2 * mel * om3)) ^ 2 = ((om2 - om3) / (om2 + om3)) ^ 2 := by
  field_simp
  ring

end TheRotationalGFactorOfA
